import Mathlib

/-!
# Squeeze flow of a softened glass line between flat plates

A long, thin line of softened glass is pressed between two rigid, parallel plates. The glass is an incompressible Newtonian liquid in slow flow and does not slip on the plates. The lower plate is at rest and the upper one descends at the speed V. At a plate separation H, the downward velocity of the glass at height z above the lower plate is V·(3z²/H² − 2z³/H³).

For the height as a function of time, the loaded width is held at wfix, with glass leaving freely at the edges, where the pressure on the plates is ambient. Fl is the constant force per unit length of line, eta the constant, uniform viscosity, t the time since the start of pressing, h0 the height at time zero and h2 the height at time t, given by 1/h2² = 1/h0² + 2·Fl·t/(eta·wfix³).
-/

open Real

namespace SqueezeFlowOfASoftenedGlass

/-- At the upper plate, the cubic profile of the downward velocity takes the value V, the speed of the plate. -/
theorem downward_velocity_at_upper_plate_eq_closing_speed (H V : ℝ) (hH : 0 < H) (hV : 0 < V) :
    V * (3 * H ^ 2 / H ^ 2 - 2 * H ^ 3 / H ^ 3) = V := by
  field_simp
  ring

/-- For a fixed loaded width, the height given by the inverse-square law changes at the rate −Fl·h2³/(eta·wfix³). -/
theorem deriv_height_at_fixed_width (eta Fl t h0 wfix h2 : ℝ) (heta : 0 < eta) (hFl : 0 < Fl) (ht : 0 < t) (hh0 : 0 < h0)
    (hwfix : 0 < wfix) (eh2 : h2 = 1 / √(1 / h0 ^ 2 + 2 * Fl * t / (eta * wfix ^ 3))) :
    deriv (fun t ↦ 1 / √(1 / h0 ^ 2 + 2 * Fl * t / (eta * wfix ^ 3))) t = (-Fl) * h2 ^ 3 / (eta * wfix ^ 3) := by
  subst eh2
  have hder : HasDerivAt (fun t ↦ 1 / √(1 / h0 ^ 2 + 2 * Fl * t / (eta * wfix ^ 3))) _ t :=
    (hasDerivAt_const _ 1).fun_div (((((hasDerivAt_id' _).const_mul (2 * Fl)).div_const (eta * wfix ^ 3)).const_add (1 / h0 ^ 2)).sqrt (by positivity)) (by positivity)
  rw [hder.deriv]
  ring

end SqueezeFlowOfASoftenedGlass
